import Mathlib

/-!
# Two exhaust branches on one trunk: flow sensitivities, plug loss and dilution limit

Two exhaust branches, each ventilating an enclosure, join one trunk whose fan holds a fixed suction P. The flow is steady and incompressible. Each element loses pressure R·Q² at volume flow Q, with coefficients R₁, R₂ (branches) and Rₜ (trunk). With R₀ the coefficient of a clean branch, x = √(R₀/R₁) and y = √(R₀/R₂) measure the branches' openness, b and b1 both denote Rₜ/R₀, and Ds = 1 + b(x+y)². In units of Qₛ = √(P/R₀), branch 1 carries x/√Ds, branch 2 carries y/√Ds and the trunk (x+y)/√Ds. The junction suction is P/Ds. Powder narrows branch 1 to a throat, which air of density rh passes at speed v1 before expanding abruptly to the duct speed v2. Diluting a gas leak in enclosure 1 requires a flow of at least Q_min, and m1 = Q_min/Qₛ.
-/

open Real

namespace TwoExhaustBranchesOnOneTrunk

/-- At fixed y, the derivative of the flow in branch 1, in units of Qₛ, with respect to its openness x is (1 + b·y·(x+y))/(√Ds)³. -/
theorem deriv_own_branch_flow_wrt_openness (x y b Ds : ℝ) (hx : 0 < x) (hy : 0 < y) (hb : 0 < b) (eDs : Ds = 1 + b * (x + y) ^ 2) :
    deriv (fun x ↦ x / √(1 + b * (x + y) ^ 2)) x = (1 + b * y * (x + y)) / (√Ds) ^ 3 := by
  subst eDs
  have hder : HasDerivAt (fun x ↦ x / √(1 + b * (x + y) ^ 2)) _ x :=
    (hasDerivAt_id' _).fun_div ((((((hasDerivAt_id' _).add_const y).fun_pow 2).const_mul b).const_add 1).sqrt (by positivity)) (by positivity)
  rw [hder.deriv]
  field_simp
  rw [Real.sq_sqrt (by positivity)]
  ring

/-- At fixed y, the derivative of the flow in branch 2, in units of Qₛ, with respect to the openness x of branch 1 is −b·y·(x+y)/(√Ds)³. -/
theorem deriv_neighbour_flow_wrt_openness (x y b Ds : ℝ) (hx : 0 < x) (hy : 0 < y) (hb : 0 < b) (eDs : Ds = 1 + b * (x + y) ^ 2) :
    deriv (fun x ↦ y / √(1 + b * (x + y) ^ 2)) x = (-b) * y * (x + y) / (√Ds) ^ 3 := by
  subst eDs
  have hder : HasDerivAt (fun x ↦ y / √(1 + b * (x + y) ^ 2)) _ x :=
    (hasDerivAt_const _ y).fun_div ((((((hasDerivAt_id' _).add_const y).fun_pow 2).const_mul b).const_add 1).sqrt (by positivity)) (by positivity)
  rw [hder.deriv]
  ring

/-- At fixed y, the derivative of the trunk flow, in units of Qₛ, with respect to the openness x of branch 1 is 1/(√Ds)³. -/
theorem deriv_trunk_flow_wrt_openness (x y b Ds : ℝ) (hx : 0 < x) (hy : 0 < y) (hb : 0 < b) (eDs : Ds = 1 + b * (x + y) ^ 2) :
    deriv (fun x ↦ (x + y) / √(1 + b * (x + y) ^ 2)) x = 1 / (√Ds) ^ 3 := by
  subst eDs
  have hder : HasDerivAt (fun x ↦ (x + y) / √(1 + b * (x + y) ^ 2)) _ x :=
    ((hasDerivAt_id' _).add_const y).fun_div ((((((hasDerivAt_id' _).add_const y).fun_pow 2).const_mul b).const_add 1).sqrt (by positivity)) (by positivity)
  rw [hder.deriv]
  field_simp
  rw [Real.sq_sqrt (by positivity)]
  ring

/-- At fixed y, the derivative of the junction suction, in units of P, with respect to the openness x of branch 1 is −2b·(x+y)/Ds². -/
theorem deriv_junction_suction_wrt_openness (x y b Ds : ℝ) (hx : 0 < x) (hy : 0 < y) (hb : 0 < b) (eDs : Ds = 1 + b * (x + y) ^ 2) :
    deriv (fun x ↦ 1 / (1 + b * (x + y) ^ 2)) x = (-2) * b * (x + y) / Ds ^ 2 := by
  subst eDs
  have hder : HasDerivAt (fun x ↦ 1 / (1 + b * (x + y) ^ 2)) _ x :=
    (hasDerivAt_const _ 1).fun_div (((((hasDerivAt_id' _).add_const y).fun_pow 2).const_mul b).const_add 1) (by positivity)
  rw [hder.deriv]
  ring

/-- The drop in dynamic pressure from throat to duct, rh·(v1² − v2²)/2, minus the term rh·v2·(v1 − v2), equals the Borda–Carnot expression rh·(v1 − v2)²/2. -/
theorem borda_carnot_loss_identity (v1 v2 rh : ℝ) (hv1 : 0 < v1) (hv2 : 0 < v2) (hrh : 0 < rh) :
    rh * (v1 ^ 2 - v2 ^ 2) / 2 - rh * v2 * (v1 - v2) = rh * (v1 - v2) ^ 2 / 2 := by
  ring

/-- The expression x² − m1²·(1 + b1·(x+y)²), whose vanishing is the condition that branch 1 carries exactly Q_min, expands to (1 − b1·m1²)·x² − 2·b1·m1²·y·x − m1²·(1 + b1·y²). -/
theorem dilution_limit_expression_as_quadratic_in_openness (x y b1 m1 : ℝ) (hx : 0 < x) (hy : 0 < y) (hb1 : 0 < b1) (hm1 : 0 < m1) :
    x ^ 2 - m1 ^ 2 * (1 + b1 * (x + y) ^ 2) = (1 - b1 * m1 ^ 2) * x ^ 2 - 2 * b1 * m1 ^ 2 * y * x - m1 ^ 2 * (1 + b1 * y ^ 2) := by
  ring

/-- At fixed y, −x times the derivative of the logarithm of the flow in branch 2 with respect to the openness x of branch 1 equals b·x·(x+y)/Ds. -/
theorem log_sensitivity_of_neighbour_flow_to_openness (x y b Ds : ℝ) (hx : 0 < x) (hy : 0 < y) (hb : 0 < b) (eDs : Ds = 1 + b * (x + y) ^ 2) :
    (-x) * deriv (fun x ↦ log (y / √(1 + b * (x + y) ^ 2))) x = b * x * (x + y) / Ds := by
  subst eDs
  have hder : HasDerivAt (fun x ↦ log (y / √(1 + b * (x + y) ^ 2))) _ x :=
    ((hasDerivAt_const _ y).fun_div ((((((hasDerivAt_id' _).add_const y).fun_pow 2).const_mul b).const_add 1).sqrt (by positivity)) (by positivity)).log (by positivity)
  rw [hder.deriv]
  field_simp
  rw [Real.sq_sqrt (by positivity)]
  ring

end TwoExhaustBranchesOnOneTrunk
